import Mathlib

/-!
# Charge collected at an absorbing surface from a point cloud of diffusing carriers

Carriers of total charge Q start at a point at depth z in a semiconductor filling the half-space w > 0, where w is depth. They diffuse with constant coefficient D, without drift, and the plane w = 0 absorbs them. The lateral distance from the starting point is r, and R = √(r² + z²).

The time-integrated charge density Ψ is taken from the method of images: a source at depth z minus its mirror image at −z. The function differentiated in each theorem is DΨ/Q, so its w-derivative at w = 0 is the charge absorbed per unit area, divided by Q. The symbol sig stands for z/(2πR³) in both theorems. With recombination at lifetime τ, Ld is the diffusion length √(Dτ). The lengths r, z and Ld are positive.
-/

open Real

namespace ChargeCollectedAtAnAbsorbingSurface

/-- For the image solution without recombination, the derivative of DΨ/Q with respect to depth w at the surface equals sig = z/(2πR³), the fraction of the charge absorbed per unit area at lateral distance r. -/
theorem surface_derivative_of_image_solution (r z sig : ℝ) (hr : 0 < r) (hz : 0 < z) (hne : √(r ^ 2 + (0 - z) ^ 2) ≠ 0)
    (hne1 : √(r ^ 2 + (0 + z) ^ 2) ≠ 0) (esig : sig = z / (2 * π * (√(r ^ 2 + z ^ 2)) ^ 3)) :
    deriv (fun w ↦ (1 / √(r ^ 2 + (w - z) ^ 2) - 1 / √(r ^ 2 + (w + z) ^ 2)) / (4 * π)) 0 = sig := by
  subst esig
  have hder : HasDerivAt (fun w ↦ (1 / √(r ^ 2 + (w - z) ^ 2) - 1 / √(r ^ 2 + (w + z) ^ 2)) / (4 * π)) _ 0 :=
    (((hasDerivAt_const _ 1).fun_div (((((hasDerivAt_id' _).sub_const z).fun_pow 2).const_add (r ^ 2)).sqrt (by positivity)) (by positivity)).fun_sub ((hasDerivAt_const _ 1).fun_div (((((hasDerivAt_id' _).add_const z).fun_pow 2).const_add (r ^ 2)).sqrt (by positivity)) (by positivity))).div_const (4 * π)
  rw [hder.deriv]
  ring

/-- For the image solution with recombination, in which each inverse distance 1/d becomes exp(−d/Ld)/d, the derivative of DΨ/Q with respect to depth w at the surface equals the recombination-free value sig times (1 + R/Ld)·exp(−R/Ld). -/
theorem surface_derivative_of_image_solution_with_recombination (r z Ld sig : ℝ) (hr : 0 < r) (hz : 0 < z) (hLd : 0 < Ld)
    (hne : √(r ^ 2 + (0 - z) ^ 2) ≠ 0) (hne1 : √(r ^ 2 + (0 + z) ^ 2) ≠ 0)
    (esig : sig = z / (2 * π * (√(r ^ 2 + z ^ 2)) ^ 3)) :
    deriv (fun w ↦ (exp ((-√(r ^ 2 + (w - z) ^ 2)) / Ld) / √(r ^ 2 + (w - z) ^ 2) - exp ((-√(r ^ 2 + (w + z) ^ 2)) / Ld) / √(r ^ 2 + (w + z) ^ 2)) / (4 * π)) 0 = sig * (1 + √(r ^ 2 + z ^ 2) / Ld) * exp ((-√(r ^ 2 + z ^ 2)) / Ld) := by
  subst esig
  have hder : HasDerivAt (fun w ↦ (exp ((-√(r ^ 2 + (w - z) ^ 2)) / Ld) / √(r ^ 2 + (w - z) ^ 2) - exp ((-√(r ^ 2 + (w + z) ^ 2)) / Ld) / √(r ^ 2 + (w + z) ^ 2)) / (4 * π)) _ 0 :=
    ((((((((hasDerivAt_id' _).sub_const z).fun_pow 2).const_add (r ^ 2)).sqrt (by positivity)).fun_neg.div_const Ld).exp.fun_div (((((hasDerivAt_id' _).sub_const z).fun_pow 2).const_add (r ^ 2)).sqrt (by positivity)) (by positivity)).fun_sub (((((((hasDerivAt_id' _).add_const z).fun_pow 2).const_add (r ^ 2)).sqrt (by positivity)).fun_neg.div_const Ld).exp.fun_div (((((hasDerivAt_id' _).add_const z).fun_pow 2).const_add (r ^ 2)).sqrt (by positivity)) (by positivity))).div_const (4 * π)
  rw [hder.deriv]
  ring

end ChargeCollectedAtAnAbsorbingSurface
